import Mathlib

/-!
# Sensitivity of gold and silicon accommodation coefficients to errors in a ring-down measurement

A gold-coated plate oscillates in water vapour, sliding between fixed walls of gold (device G) or silicon (device S). Molecules cross the uniform gaps quickly and without collisions; other damping is pressure-independent. The amplitude decay rate is then linear in pressure, with slope κ/(1/a₁+1/a₂−1), where a₁ and a₂ are the facing surfaces' tangential accommodation coefficients.

Here k0 is the conversion factor κ = (A/(2M))·√(m/(2πk_BT)), with total sliding area A, plate mass M, molecular mass m and temperature T. The slopes of devices G and S are g0 and s0. All three are positive. The theorems take as given the resulting coefficients fG = 2/(1+k0/g0) for gold and fS = 2/(1+2·k0/s0−k0/g0) for silicon, the latter denominator assumed nonzero.

A coefficient's sensitivity to relative error in x means x times its partial derivative with respect to x, the others among k0, g0 and s0 held fixed.
-/

open Real

namespace SensitivityOfGoldAndSiliconAccommodation

/-- At fixed slope of device G, the sensitivity of the gold coefficient to a relative error in the conversion factor is k0·∂fG/∂k0 = −fG·(1 − fG/2). -/
theorem gold_coefficient_sensitivity_to_conversion_factor (k0 g0 fG : ℝ) (hk0 : 0 < k0) (hg0 : 0 < g0) (efG : fG = 2 / (1 + k0 / g0)) :
    k0 * deriv (fun k0 ↦ 2 / (1 + k0 / g0)) k0 = (-fG) * (1 - fG / 2) := by
  subst efG
  have hder : HasDerivAt (fun k0 ↦ 2 / (1 + k0 / g0)) _ k0 :=
    (hasDerivAt_const _ 2).fun_div (((hasDerivAt_id' _).div_const g0).const_add 1) (by positivity)
  rw [hder.deriv]
  field_simp
  ring

/-- With both slopes fixed, the sensitivity of the silicon coefficient to a relative error in the conversion factor is k0·∂fS/∂k0 = −fS·(1 − fS/2). -/
theorem silicon_coefficient_sensitivity_to_conversion_factor (k0 g0 s0 fS : ℝ) (hk0 : 0 < k0) (hg0 : 0 < g0) (hs0 : 0 < s0)
    (hne : 1 + 2 * k0 / s0 - k0 / g0 ≠ 0) (efS : fS = 2 / (1 + 2 * k0 / s0 - k0 / g0)) :
    k0 * deriv (fun k0 ↦ 2 / (1 + 2 * k0 / s0 - k0 / g0)) k0 = (-fS) * (1 - fS / 2) := by
  subst efS
  have hder : HasDerivAt (fun k0 ↦ 2 / (1 + 2 * k0 / s0 - k0 / g0)) _ k0 :=
    (hasDerivAt_const _ 2).fun_div (((((hasDerivAt_id' _).const_mul 2).div_const s0).const_add 1).fun_sub ((hasDerivAt_id' _).div_const g0)) hne
  rw [hder.deriv]
  grind

end SensitivityOfGoldAndSiliconAccommodation
